import Mathlib

/-!
# Effective range and background phase for a shallow s-wave bound state

Two particles scatter in the s wave through a real, central, finite-range potential near threshold. Here k is the wave number, δ the phase shift, a the scattering length and r the effective range. The S-matrix has a pole at wave number iq, where q > 0 means a shallow bound state.

With terms beyond the effective range dropped, k cot δ = −1/a + rk²/2, and the pole condition 1/a = q − rq²/2 gives k cot δ = −q + r(k²+q²)/2. The cross section of distinguishable particles is 4π/[k² + (k cot δ)²].

Alternatively, factoring the pole out of the S-matrix leaves a background phase β = bk + dk³ + O(k⁵). Then k cot δ = (1+k²T/q)/(T−1/q), where T = (tan β)/k ≈ b + (d+b³/3)k². These relations are the premises of the algebraic steps below.
-/

open Real

namespace EffectiveRangeAndBackgroundPhaseFor

/-- For positive r, k and q, the cross-section denominator k² + (k cot δ)², with k cot δ = −q + r(k² + q²)/2, equals (k² + q²)[1 − rq + r²(k² + q²)/4]. -/
theorem cross_section_denominator_factorizes (r k q : ℝ) (hr : 0 < r) (hk : 0 < k) (hq : 0 < q) :
    k ^ 2 + ((-q) + r * (k ^ 2 + q ^ 2) / 2) ^ 2 = (k ^ 2 + q ^ 2) * (1 - r * q + r ^ 2 * (k ^ 2 + q ^ 2) / 4) := by
  ring

/-- For positive q, b and d and nonzero denominators, the expression for k cot δ in terms of the pole and the background phase takes the value −q/(1 − bq) at k = 0. -/
theorem k_cot_delta_at_zero_energy_from_pole_and_background_phase (q b d : ℝ) (hq : 0 < q) (hb : 0 < b) (hd : 0 < d)
    (hne : b + (d + b ^ 3 / 3) * 0 ^ 2 - 1 / q ≠ 0) (hne1 : 1 - b * q ≠ 0) :
    (1 + 0 ^ 2 * (b + (d + b ^ 3 / 3) * 0 ^ 2) / q) / (b + (d + b ^ 3 / 3) * 0 ^ 2 - 1 / q) = (-q) / (1 - b * q) := by
  grind

end EffectiveRangeAndBackgroundPhaseFor
